import Mathlib

/-!
# Kinks of the φ⁴ and sine-Gordon chains: slope, tail amplitude and fluctuation determinant

A classical field φ(x) on a line has energy ∫[(cs/2)(dφ/dx)² + V(φ)]dx with stiffness cs. At each minimum, V = 0 and d²V/dφ² = cs·mk², so mk is the inverse length belonging to the phonon gap. For φ⁴, the minima are ±p0 and V4 is the potential at field value ph; for sine-Gordon, V = cs·mk²(1 − cos φ).

A kink joins neighbouring minima, approaching them as A·exp(−mk|x|). Taken as given are its energy and tail amplitude: E4 and A = 2·p0 for φ⁴, Es and A = 4 for sine-Gordon.

Shifting the kink's fluctuation operator −d²/dx² + (d²V/dφ²)/cs by s > 0, with q = √(mk² + s), gives for φ⁴ the zero solution exp(qx)·P(t), where P(t) = q² − κ² − 3qκt + 3κ²t², t = tanh κx and κ = mk/2. By Gel'fand–Yaglom, P(1)/P(−1) is the ratio of shifted determinants with and without the kink.
-/

open Real

namespace KinksOfTheAndSineGordon

/-- For the φ⁴ potential V4 = cs·mk²(ph² − p0²)²/(8·p0²), the kink slope v = mk(p0² − ph²)/(2·p0) makes the gradient energy density cs·v²/2 equal to V4. -/
theorem phi4_kink_gradient_energy_eq_potential (mk cs p0 ph V4 : ℝ) (hmk : 0 < mk) (hcs : 0 < cs) (hp0 : 0 < p0)
    (eV4 : V4 = cs * mk ^ 2 * (ph ^ 2 - p0 ^ 2) ^ 2 / (8 * p0 ^ 2)) :
    cs * (mk * (p0 ^ 2 - ph ^ 2) / (2 * p0)) ^ 2 / 2 = V4 := by
  subst eV4
  ring

/-- For the φ⁴ kink with energy E4 = (2/3)·cs·mk·p0² and tail amplitude A = 2·p0, the product cs·mk·A² equals 6·E4. -/
theorem phi4_tail_amplitude_energy_relation (mk cs p0 E4 : ℝ) (hmk : 0 < mk) (hcs : 0 < cs) (hp0 : 0 < p0)
    (eE4 : E4 = 2 * cs * mk * p0 ^ 2 / 3) :
    cs * mk * (2 * p0) ^ 2 = 6 * E4 := by
  subst eE4
  ring

/-- For the sine-Gordon kink with energy Es = 8·cs·mk and tail amplitude A = 4, the product cs·mk·A² equals 2·Es. -/
theorem sine_gordon_tail_amplitude_energy_relation (mk cs Es : ℝ) (hmk : 0 < mk) (hcs : 0 < cs) (eEs : Es = 8 * cs * mk) :
    cs * mk * 4 ^ 2 = 2 * Es := by
  subst eEs
  ring

/-- For the φ⁴ kink, the ratio P(1)/P(−1) of the fluctuation polynomial's values at the two ends of the line factorises as (q − mk)(q − mk/2)/((q + mk)(q + mk/2)). -/
theorem phi4_fluctuation_polynomial_ratio_factorises (q mk : ℝ) (hq : 0 < q) (hmk : 0 < mk) :
    (q ^ 2 - 3 * q * mk / 2 + 2 * (mk / 2) ^ 2) / (q ^ 2 + 3 * q * mk / 2 + 2 * (mk / 2) ^ 2) = (q - mk) * (q - mk / 2) / ((q + mk) * (q + mk / 2)) := by
  ring

end KinksOfTheAndSineGordon
